import Mathlib

/-!
# Fluoride in an overflow rinse tank with carried-over film and impure feed

Wafers from an HF bath are immersed in a full overflow rinse tank that holds feed water, which itself contains fluoride. The liquid film on the wafers mixes in at once, at time zero. The tank then stays well mixed under a constant feed, and no fluoride is lost to or gained from wafers, walls or air.

Concentrations are total dissolved fluorine per volume of liquid: cfl in the film, cin in the feed, cz in the tank just after immersion, Csol in the tank at time tt after immersion, and ctar as the target of the rinse. vol is the liquid volume in the tank with the wafers in place, film included; vfilm is the volume of the film, and flow is the volume flow of the feed.
-/

open Real

namespace FluorideInAnOverflowRinseTank

/-- The fluoride from the film and from the remaining tank liquid, divided by the liquid volume, equals the feed concentration plus the film's volume fraction times the excess of the film concentration over the feed concentration. -/
theorem concentration_after_immersion (vol cin vfilm cfl : ℝ) (hvol : 0 < vol) (hcin : 0 < cin) (hvfilm : 0 < vfilm)
    (hcfl : 0 < cfl) :
    (vfilm * cfl + (vol - vfilm) * cin) / vol = cin + vfilm / vol * (cfl - cin) := by
  field_simp
  ring

/-- The concentration that relaxes exponentially towards the feed value satisfies the fluoride balance: liquid volume times its time derivative equals flow times the difference between feed and tank concentration. -/
theorem exponential_decay_satisfies_fluoride_balance (vol flow tt cin cz Csol : ℝ) (hvol : 0 < vol) (hflow : 0 < flow) (htt : 0 < tt)
    (hcin : 0 < cin) (hcz : 0 < cz)
    (eCsol : Csol = cin + (cz - cin) * exp ((-flow) * tt / vol)) :
    vol * deriv (fun tt ↦ cin + (cz - cin) * exp ((-flow) * tt / vol)) tt = flow * (cin - Csol) := by
  subst eCsol
  have hder : HasDerivAt (fun tt ↦ cin + (cz - cin) * exp ((-flow) * tt / vol)) _ tt :=
    ((((hasDerivAt_id' _).const_mul (-flow)).div_const vol).exp.const_mul (cz - cin)).const_add cin
  rw [hder.deriv]
  field_simp
  ring

/-- At time zero, the exponential expression for the tank concentration equals the concentration just after immersion. -/
theorem rinse_concentration_at_time_zero (vol flow cin cz : ℝ) (hvol : 0 < vol) (hflow : 0 < flow) (hcin : 0 < cin) (hcz : 0 < cz) :
    cin + (cz - cin) * exp ((-flow) * 0 / vol) = cz := by
  norm_num

/-- For the exponential concentration, the initial amount of fluoride plus the amount fed minus the amount left in the tank equals the amount fed plus the initial excess amount over the feed level times one minus the decay factor. -/
theorem initial_plus_fed_minus_remaining_fluoride (vol flow tt cin cz Csol : ℝ) (hvol : 0 < vol) (hflow : 0 < flow) (htt : 0 < tt)
    (hcin : 0 < cin) (hcz : 0 < cz)
    (eCsol : Csol = cin + (cz - cin) * exp ((-flow) * tt / vol)) :
    vol * cz + flow * cin * tt - vol * Csol = flow * cin * tt + vol * (cz - cin) * (1 - exp ((-flow) * tt / vol)) := by
  subst eCsol
  ring

/-- The derivative of the logarithmic rinse-time formula with respect to the feed concentration, all other quantities fixed, is vol / flow times the difference of the reciprocals of ctar − cin and cfl − cin. -/
theorem deriv_rinse_time_wrt_feed_concentration (vol flow cin vfilm cfl ctar : ℝ) (hvol : 0 < vol) (hflow : 0 < flow) (hcin : 0 < cin)
    (hvfilm : 0 < vfilm) (hcfl : 0 < cfl) (hctar : 0 < ctar) (hne : vol * (ctar - cin) ≠ 0)
    (hne1 : ctar - cin ≠ 0) (hne2 : cfl - cin ≠ 0) :
    deriv (fun cin ↦ vol / flow * log (vfilm * (cfl - cin) / (vol * (ctar - cin)))) cin = vol / flow * (1 / (ctar - cin) - 1 / (cfl - cin)) := by
  have hder : HasDerivAt (fun cin ↦ vol / flow * log (vfilm * (cfl - cin) / (vol * (ctar - cin)))) _ cin :=
    (((((hasDerivAt_id' _).const_sub cfl).const_mul vfilm).fun_div (((hasDerivAt_id' _).const_sub ctar).const_mul vol) hne).log (by positivity)).const_mul (vol / flow)
  rw [hder.deriv]
  field_simp
  ring

end FluorideInAnOverflowRinseTank
